import Mathlib

/-!
# Fluorine outside HF in an SF₆ burner: balances with F atoms and F₂

A burner receives bs mol H₂, cs mol O₂ and ds mol N₂; all amounts are per mole of SF₆. The products form an ideal equilibrium gas at standard pressure: HF, H₂O, O₂, N₂, F₂, F and 1 mol SO₂. With us the amount of fluorine outside HF, counted as atoms, there are 6−us mol HF, bs−3+us/2 mol H₂O and cs−(bs−1)/2−us/4 mol O₂.

ys is the mole fraction of F and k2 the equilibrium constant of F₂ ⇌ 2F, so ys²/k2 is the mole fraction of F₂. nsym is the total amount; alongside it, ns stands for (bs+9)/2+cs+ds, the total at us = 0.

In the cooling theorem, instead, ns+1 is the total amount, and xa and xm are the amounts of F and F₂, all before cooling. Cooling is assumed to recombine all F atoms into F₂, without other reactions or condensation.
-/

open Real

namespace FluorineOutsideHfInAnSf

/-- The hydrogen atoms in HF and H₂O add up to the 2·bs mol fed. -/
theorem hydrogen_balance (bs us : ℝ) (hbs : 0 < bs) (hus : 0 < us) :
    6 - us + 2 * (bs - 3 + us / 2) = 2 * bs := by
  ring

/-- The oxygen atoms in H₂O, O₂ and the one mole of SO₂ add up to the 2·cs mol fed. -/
theorem oxygen_balance (bs cs us : ℝ) (hbs : 0 < bs) (hcs : 0 < cs) (hus : 0 < us) :
    bs - 3 + us / 2 + 2 * (cs - (bs - 1) / 2 - us / 4) + 2 = 2 * cs := by
  ring

/-- The amounts of HF, H₂O, O₂, SO₂ and N₂ add up to (bs+9)/2 + cs + ds − 3·us/4. -/
theorem total_amount_without_atomic_and_molecular_fluorine (bs cs ds us : ℝ) (hbs : 0 < bs) (hcs : 0 < cs) (hds : 0 < ds) (hus : 0 < us) :
    6 - us + (bs - 3 + us / 2) + (cs - (bs - 1) / 2 - us / 4) + 1 + ds = (bs + 9) / 2 + cs + ds - 3 * us / 4 := by
  ring

/-- The total amount nsym = ns/(1 − ys/4 + ys²/(2·k2)), with nonzero denominator, satisfies the mole balance: ns, minus three quarters of the fluorine outside HF, nsym·(ys + 2·ys²/k2), plus the amount of F and F₂, nsym·(ys + ys²/k2), equals nsym. -/
theorem total_amount_formula_satisfies_mole_balance (k2 ys ns nsym : ℝ) (hk2 : 0 < k2) (hys : 0 < ys) (hns : 0 < ns)
    (hne : 1 - ys / 4 + ys ^ 2 / (2 * k2) ≠ 0)
    (ensym : nsym = ns / (1 - ys / 4 + ys ^ 2 / (2 * k2))) :
    ns - 3 * nsym * (ys + 2 * ys ^ 2 / k2) / 4 + nsym * (ys + ys ^ 2 / k2) = nsym := by
  subst ensym
  grind

/-- For nonzero denominators, the F₂ mole fraction after cooling, (xm + xa/2)/(ns + 1 − xa/2), equals r/(1 − y/2). Here y = xa/(ns+1) is the mole fraction of F and r = xm/(ns+1) + y/2 is the F₂ equivalent per mole of gas, both before cooling. -/
theorem difluorine_mole_fraction_after_cooling (ns xa xm : ℝ) (hns : 0 < ns) (hxa : 0 < xa) (hxm : 0 < xm) (hne : ns + 1 - xa / 2 ≠ 0)
    (hne1 : 1 - xa / (2 * (ns + 1)) ≠ 0) :
    (xm + xa / 2) / (ns + 1 - xa / 2) = (xm / (ns + 1) + xa / (2 * (ns + 1))) / (1 - xa / (2 * (ns + 1))) := by
  field_simp

end FluorineOutsideHfInAnSf
